import Mathlib

/-!
# Oxide wall on a void in cooling silicon

A spherical void in a silicon crystal captures dissolved oxygen by diffusion while the crystal cools at a constant rate, and the captured oxygen forms an oxide wall. T is the absolute temperature, kk the Boltzmann constant and En the migration energy of oxygen. The diffusivity follows an Arrhenius law, and exp(−En/(kk·T)) is the diffusivity divided by its constant prefactor. To leading order for kk·T ≪ En, with a stationary diffusion current, negligible oxygen solubility at the void surface and cooling to a sufficiently low temperature, the thickness of a thin wall is proportional to T² exp(−En/(kk·T)), where T is then the starting temperature of the cooling. For a wall of finite thickness, a is the original radius of the void, d the wall thickness and f the fraction of this thickness that lies outside the original void surface.
-/

open Real

namespace OxideWallOnAVoidIn

/-- The derivative of (kk·T²/En) exp(−En/(kk·T)) with respect to temperature is the Arrhenius factor exp(−En/(kk·T)) times 1 + 2kk·T/En. -/
theorem deriv_temperature_sq_mul_arrhenius_factor (T En kk : ℝ) (hT : 0 < T) (hEn : 0 < En) (hkk : 0 < kk) :
    deriv (fun T ↦ kk * T ^ 2 * exp ((-En) / (kk * T)) / En) T = exp ((-En) / (kk * T)) * (1 + 2 * kk * T / En) := by
  have hder : HasDerivAt (fun T ↦ kk * T ^ 2 * exp ((-En) / (kk * T)) / En) _ T :=
    ((((hasDerivAt_id' _).fun_pow 2).const_mul kk).fun_mul ((hasDerivAt_const _ (-En)).fun_div ((hasDerivAt_id' _).const_mul kk) (by positivity)).exp).div_const En
  rw [hder.deriv]
  field_simp
  ring

/-- The temperature factor T² exp(−En/(kk·T)) of the wall thickness has the logarithmic derivative 2 + En/(kk·T) with respect to ln T. -/
theorem log_sensitivity_of_thickness_temperature_factor (T En kk : ℝ) (hT : 0 < T) (hEn : 0 < En) (hkk : 0 < kk) :
    T * deriv (fun T ↦ log (T ^ 2 * exp ((-En) / (kk * T)))) T = 2 + En / (kk * T) := by
  have hder : HasDerivAt (fun T ↦ log (T ^ 2 * exp ((-En) / (kk * T)))) _ T :=
    (((hasDerivAt_id' _).fun_pow 2).fun_mul ((hasDerivAt_const _ (-En)).fun_div ((hasDerivAt_id' _).const_mul kk) (by positivity)).exp).log (by positivity)
  rw [hder.deriv]
  field_simp
  ring

/-- The volume of the oxide shell between the radii a − (1 − f)d and a + f·d equals 4π[a²d + (2f − 1)a·d² + (f² − f + 1/3)d³]. -/
theorem oxide_shell_volume_expansion (a f d : ℝ) (ha : 0 < a) (hf : 0 < f) (hd : 0 < d) :
    4 * π / 3 * ((a + f * d) ^ 3 - (a - (1 - f) * d) ^ 3) = 4 * π * (a ^ 2 * d + (2 * f - 1) * a * d ^ 2 + (f ^ 2 - f + 1 / 3) * d ^ 3) := by
  ring

end OxideWallOnAVoidIn
